import Mathlib

/-!
# Sample variance and standard deviation of simulated threshold voltages

The threshold voltages of an ensemble of simulated transistors scatter with population mean μ and population standard deviation σ > 0. The sample standard deviation S estimates σ; its square S² is the sample variance, with divisor n − 1 for n devices.

For an ensemble of three devices, z1, z2 and z3 are the standardized thresholds, each being the threshold voltage minus μ, divided by σ. Their arithmetic mean is zb. For an ensemble of any size, t = S/σ is the ratio of the sample standard deviation to the population standard deviation, taken as positive, so that t² = S²/σ².
-/

open Real

namespace SampleVarianceAndStandardDeviationOf

/-- The sample variance of three standardized thresholds equals one third of the sum of their squares minus one third of the sum of their pairwise products. -/
theorem sample_variance_of_three_eq_squares_sub_cross_products (z1 z2 z3 zb : ℝ) (ezb : zb = (z1 + z2 + z3) / 3) :
    ((z1 - zb) ^ 2 + (z2 - zb) ^ 2 + (z3 - zb) ^ 2) / 2 = (z1 ^ 2 + z2 ^ 2 + z3 ^ 2) / 3 - (z1 * z2 + z1 * z3 + z2 * z3) / 3 := by
  subst ezb
  ring

/-- The relative deviation of the sample standard deviation from σ, t − 1, equals half the relative deviation of the sample variance from σ², t² − 1, minus the remainder (t − 1)²/2. -/
theorem std_deviation_error_eq_half_variance_error_sub_remainder (t : ℝ) (ht : 0 < t) :
    t - 1 = (t ^ 2 - 1) / 2 - (t - 1) ^ 2 / 2 := by
  ring

/-- The remainder (t − 1)²/2 equals half the relative deviation of the sample variance, t² − 1, times the ratio (t − 1)/(t + 1). -/
theorem remainder_eq_half_variance_error_mul_ratio (t : ℝ) (ht : 0 < t) :
    (t - 1) ^ 2 / 2 = (t ^ 2 - 1) * (t - 1) / (2 * (t + 1)) := by
  field_simp
  ring

end SampleVarianceAndStandardDeviationOf
